import Mathlib

/-!
# Damping and energy of a macrospin in an in-plane bias field

A magnetic free layer is modelled as a single macrospin with unit magnetization m = (x, y, z), where z is along the film normal. A bias field acts along the in-plane x axis, and h is its ratio to the net perpendicular anisotropy field. In units of that anisotropy field, the effective field is b = (h, 0, z). The theorems write z² as 1 − x² − y², and w is the scalar product m·b = hx + z². The damping term of the Landau–Lifshitz equation is α(b − w m), with damping constant α. The point (x, y) is the projection of m on the film plane, and ρ² = (x − h)² + y² is its squared distance from (h, 0). The values x, y and h are taken as positive.
-/

open Real

namespace DampingAndEnergyOfAMacrospin

/-- The squared effective field minus the squared projection of the field on the magnetization, |b|² − (m·b)², equals z²ρ² + h²y². -/
theorem field_sq_sub_projection_sq_eq (x y h w : ℝ) (hx : 0 < x) (hy : 0 < y) (hh : 0 < h) (ew : w = h * x + 1 - x ^ 2 - y ^ 2) :
    h ^ 2 + 1 - x ^ 2 - y ^ 2 - w ^ 2 = (1 - x ^ 2 - y ^ 2) * ((x - h) ^ 2 + y ^ 2) + h ^ 2 * y ^ 2 := by
  subst ew
  ring

/-- The scalar product of the in-plane displacement (x − h, y) with the in-plane part of the damping term, divided by α, equals −(z²ρ² + h²y²). -/
theorem damping_term_along_in_plane_displacement (x y h w : ℝ) (hx : 0 < x) (hy : 0 < y) (hh : 0 < h) (ew : w = h * x + 1 - x ^ 2 - y ^ 2) :
    (x - h) * (h - w * x) - w * y ^ 2 = -((1 - x ^ 2 - y ^ 2) * ((x - h) ^ 2 + y ^ 2) + h ^ 2 * y ^ 2) := by
  subst ew
  ring

/-- The squared in-plane distance ρ² equals 1 + h² + 2ε, where ε = −z²/2 − hx is the dimensionless energy of the macrospin in the anisotropy and bias fields. -/
theorem in_plane_distance_sq_eq_energy (x y h : ℝ) (hx : 0 < x) (hy : 0 < y) (hh : 0 < h) :
    (x - h) ^ 2 + y ^ 2 = 1 + h ^ 2 + 2 * ((-(1 - x ^ 2 - y ^ 2)) / 2 - h * x) := by
  ring

end DampingAndEnergyOfAMacrospin
